import Mathlib

/-!
# Downtime saved by predictive-maintenance alarms

A machine develops impending failures at constant rate lam. An alarm system detects a fraction r of them and raises false alarms at constant rate phi. A missed failure causes a stop of mean length tf; every alarm, true or false, causes a planned stop of mean length tp. Rates and downtimes are per unit of operating time.

The downtime with alarms is taken as given: dsys = lam·(1 − r)·tf + (lam·r + phi)·tp. Without alarms it is lam·tf. The alarm rate is arate = lam·r + phi, and the precision prec = lam·r/arate is the fraction of alarms that are true.

A second alarm setting has detection fraction r2 and false-alarm rate phi2; dar = lam·(r2 − r) + phi2 − phi is its alarm rate minus that of the first. The quantities lam, phi, phi2, r, r2, tf and tp are assumed positive.
-/

open Real

namespace DowntimeSavedByPredictiveMaintenanceAlarms

/-- The downtime without alarms minus the downtime with alarms equals the rate of true alarms, lam·r, times (tf − tp/prec). -/
theorem downtime_saving_in_terms_of_precision (lam phi tf tp r dsys arate prec : ℝ) (hlam : 0 < lam) (hphi : 0 < phi) (htf : 0 < tf)
    (htp : 0 < tp) (hr : 0 < r) (edsys : dsys = lam * (1 - r) * tf + (lam * r + phi) * tp)
    (earate : arate = lam * r + phi) (eprec : prec = lam * r / arate) :
    lam * tf - dsys = lam * r * (tf - tp / prec) := by
  subst eprec earate edsys
  field_simp
  ring

/-- For two settings with different alarm rates, the downtime of the first minus that of the second equals dar·(q·tf − tp). Here q = lam·(r2 − r)/dar is the change in the rate of true alarms divided by the change in the total alarm rate. -/
theorem downtime_difference_between_alarm_settings (lam phi phi2 tf tp r r2 dar dsys : ℝ) (hlam : 0 < lam) (hphi : 0 < phi)
    (hphi2 : 0 < phi2) (htf : 0 < tf) (htp : 0 < tp) (hr : 0 < r) (hr2 : 0 < r2)
    (hne : dar ≠ 0) (edar : dar = lam * (r2 - r) + phi2 - phi)
    (edsys : dsys = lam * (1 - r) * tf + (lam * r + phi) * tp) :
    dsys - (lam * (1 - r2) * tf + (lam * r2 + phi2) * tp) = dar * (lam * (r2 - r) / dar * tf - tp) := by
  subst edsys edar
  field_simp
  ring

end DowntimeSavedByPredictiveMaintenanceAlarms
